import Mathlib

/-!
# Minimum-area division of a resistance budget between protection diodes and a clamp

A microcontroller has n pads, each with one protection diode, and one shared clamp. A discharge crosses one diode and the clamp in series; their current-independent resistances must add up to the budget r. The rails have no resistance. Each device's resistance is a constant divided by its area. These constants (resistance × area) are a for a diode and b for the clamp.

Let p = √(n·a), q = √b, and let x be the diode's share of r. The diodes together occupy the area p²/(x·r), the clamp q²/((1−x)·r). The total is smallest at the share f = p/(p+q), where it equals S_min = (p+q)²/r. In the first theorem, y stands for f. Derivatives are taken with respect to a or b, with the other constant, n and r fixed.
-/

open Real

namespace MinimumAreaDivisionOfAResistance

/-- For a diode share x and an optimum share y, the expression y²(1 − x) + (1 − y)²x equals x(1 − x) plus the squared deviation (x − y)². -/
theorem share_identity_for_completing_the_square (x y : ℝ) (hx : 0 < x) (hy : 0 < y) :
    y ^ 2 * (1 - x) + (1 - y) ^ 2 * x = x * (1 - x) + (x - y) ^ 2 := by
  ring

/-- The total area of the diodes and the clamp at diode share x equals (p + q)²/r times the factor 1 + (x − f)²/(x(1 − x)), where f = p/(p + q). -/
theorem total_area_in_terms_of_share_deviation (x p q r : ℝ) (hx : 0 < x) (hp : 0 < p) (hq : 0 < q) (hr : 0 < r) (hne : (1 - x) * r ≠ 0)
    (hne1 : x * (1 - x) ≠ 0) :
    p ^ 2 / (x * r) + q ^ 2 / ((1 - x) * r) = (p + q) ^ 2 / r * (1 + (x - p / (p + q)) ^ 2 / (x * (1 - x))) := by
  grind

/-- The diode constant a times the derivative of ln S_min with respect to a equals the optimum diode share f = √(n·a)/(√(n·a) + √b). -/
theorem log_sensitivity_of_min_area_to_diode_constant (r a b n : ℝ) (hr : 0 < r) (ha : 0 < a) (hb : 0 < b) (hn : 0 < n) :
    a * deriv (fun a ↦ log ((√(n * a) + √b) ^ 2 / r)) a = √(n * a) / (√(n * a) + √b) := by
  have hder : HasDerivAt (fun a ↦ log ((√(n * a) + √b) ^ 2 / r)) _ a :=
    ((((((hasDerivAt_id' _).const_mul n).sqrt (by positivity)).add_const (√b)).fun_pow 2).div_const r).log (by positivity)
  rw [hder.deriv]
  field_simp
  rw [Real.sq_sqrt (by positivity)]
  ring

/-- The clamp constant b times the derivative of ln S_min with respect to b equals the optimum clamp share 1 − f. -/
theorem log_sensitivity_of_min_area_to_clamp_constant (r a b n : ℝ) (hr : 0 < r) (ha : 0 < a) (hb : 0 < b) (hn : 0 < n) :
    b * deriv (fun b ↦ log ((√(n * a) + √b) ^ 2 / r)) b = 1 - √(n * a) / (√(n * a) + √b) := by
  have hder : HasDerivAt (fun b ↦ log ((√(n * a) + √b) ^ 2 / r)) _ b :=
    (((((hasDerivAt_id' _).sqrt (by positivity)).const_add (√(n * a))).fun_pow 2).div_const r).log (by positivity)
  rw [hder.deriv]
  grind

/-- The diode constant a times the derivative of the optimum diode share f with respect to a equals √(n·a)·√b/(2(√(n·a) + √b)²), which is f(1 − f)/2. -/
theorem sensitivity_of_optimum_share_to_diode_constant (a b n : ℝ) (ha : 0 < a) (hb : 0 < b) (hn : 0 < n) :
    a * deriv (fun a ↦ √(n * a) / (√(n * a) + √b)) a = √(n * a) * √b / (2 * (√(n * a) + √b) ^ 2) := by
  have hder : HasDerivAt (fun a ↦ √(n * a) / (√(n * a) + √b)) _ a :=
    (((hasDerivAt_id' _).const_mul n).sqrt (by positivity)).fun_div ((((hasDerivAt_id' _).const_mul n).sqrt (by positivity)).add_const (√b)) (by positivity)
  rw [hder.deriv]
  field_simp
  rw [Real.sq_sqrt (by positivity)]
  ring

/-- The clamp constant b times the derivative of the optimum diode share f with respect to b equals −√(n·a)·√b/(2(√(n·a) + √b)²), which is −f(1 − f)/2. -/
theorem sensitivity_of_optimum_share_to_clamp_constant (a b n : ℝ) (ha : 0 < a) (hb : 0 < b) (hn : 0 < n) :
    b * deriv (fun b ↦ √(n * a) / (√(n * a) + √b)) b = (-√(n * a)) * √b / (2 * (√(n * a) + √b) ^ 2) := by
  have hder : HasDerivAt (fun b ↦ √(n * a) / (√(n * a) + √b)) _ b :=
    (hasDerivAt_const _ (√(n * a))).fun_div (((hasDerivAt_id' _).sqrt (by positivity)).const_add (√(n * a))) (by positivity)
  rw [hder.deriv]
  field_simp
  rw [Real.sq_sqrt (by positivity)]
  ring

end MinimumAreaDivisionOfAResistance
